import Mathlib

/-!
# Small-signal source and drain currents of a transistor channel at zero drain bias

A uniform n-type transistor channel of length L has constant mobility μ and electron charge −q per unit length. Here q depends on u = V_G − V (gate voltage minus local channel voltage), with c = dq/du > 0. At zero drain–source bias, a small drain signal δV_D ∝ exp(σt) is applied, with gate and source voltages fixed.

The variable xi is the position x/L, with the source at 0 and the drain at 1. The parameter th is defined by th² = σcL/g, where g = μq/L is the channel conductance; th is taken real and positive.

The linearized drift–diffusion and continuity equations give the profile δu/δV_D = −sinh(th·xi)/sinh(th), which the theorems take as given. The signal current toward the drain is δI = g ∂δu/∂xi. The currents entering the device are δI(0) at the source and −δI(1) at the drain.
-/

open Real

namespace SmallSignalSourceAndDrainCurrents

/-- For th > 0, the slope of the profile −sinh(th·xi)/sinh(th) with respect to xi at the source, xi = 0, is −th/sinh(th). This slope is the signal current entering the source in units of g·δV_D. -/
theorem signal_profile_slope_at_source (th : ℝ) (hth : 0 < th) :
    deriv (fun xi ↦ (-sinh (th * xi)) / sinh th) 0 = (-th) / sinh th := by
  have hder : HasDerivAt (fun xi ↦ (-sinh (th * xi)) / sinh th) _ 0 :=
    ((hasDerivAt_id' _).const_mul th).sinh.fun_neg.div_const (sinh th)
  rw [hder.deriv]
  norm_num

/-- For th > 0, minus the slope of the profile −sinh(th·xi)/sinh(th) with respect to xi at the drain, xi = 1, is th·cosh(th)/sinh(th). This is the signal current entering the drain in units of g·δV_D. -/
theorem neg_signal_profile_slope_at_drain (th : ℝ) (hth : 0 < th) :
    -deriv (fun xi ↦ (-sinh (th * xi)) / sinh th) 1 = th * cosh th / sinh th := by
  have hder : HasDerivAt (fun xi ↦ (-sinh (th * xi)) / sinh th) _ 1 :=
    ((hasDerivAt_id' _).const_mul th).sinh.fun_neg.div_const (sinh th)
  rw [hder.deriv]
  ring

end SmallSignalSourceAndDrainCurrents
